import Mathlib

/-!
# Leading perturbative energy and amplitudes of a half-filled six-site Hubbard ring

A six-site Hubbard ring with hopping J and on-site repulsion U holds three electrons of each spin. Its Hartree–Fock determinant |0⟩ fills the plane waves k = 0, ±1 (modulo 6). The correlated state exp(T)|0⟩ is expanded in the normal-ordered interaction W, and T⁽ᵖ⁾ is the order-p part of the cluster operator T. Throughout, x = U/(6J) > 0 is the dimensionless coupling. An excitation's gap Δ is the sum of its particle orbital energies minus its hole orbital energies. Momentum-conserving opposite-spin double excitations have first-order amplitude −xJ/Δ. With E↑(a,i) moving an up-spin electron from orbital i to a, and E↓ likewise, define

X = E↑(2,1)E↑(3,0)E↓(3,1),
Y = E↑(2,1)E↑(3,0)E↑(−2,−1)E↓(3,0),
Z = E↑(2,1)E↑(−2,−1)E↓(2,1)E↓(−2,−1).

The numbers, gaps, signs and sizes of the contributing terms are taken as given. The theorems prove the arithmetic that combines them.
-/

open Real

namespace LeadingPerturbativeEnergyAndAmplitudesOf

/-- The contributions of six doubles with gap 4J, twelve with gap 6J and one with gap 8J to the second-order Møller–Plesset energy add up to −(29/8)x², in units of J. -/
theorem mp2_energy_sum_over_doubles (x : ℝ) (hx : 0 < x) :
    (-x ^ 2) * (6 / 4 + 12 / 6 + 1 / 8) = (-29) / 8 * x ^ 2 := by
  ring

/-- For the triple excitation X, with gap 9J, the contributions of three doubles with gap 6J (plus sign) and one with gap 8J (minus sign) add up to the second-order cluster amplitude x²/24. -/
theorem triple_amplitude_second_order_sum (x : ℝ) (hx : 0 < x) :
    x ^ 2 / 9 * (3 / 6 - 1 / 8) = x ^ 2 / 24 := by
  ring

/-- For the quadruple excitation Y, with gap 12J, the contributions (x³/12)(1/6) from [W,T⁽²⁾] and (x³/12)(1/12) from ½[[W,T⁽¹⁾],T⁽¹⁾] add up to the third-order cluster amplitude x³/48. -/
theorem quadruple_amplitude_third_order_sum (x : ℝ) (hx : 0 < x) :
    x ^ 3 / 12 * (1 / 6 + 1 / 12) = x ^ 3 / 48 := by
  ring

/-- For the quadruple excitation Z, three products of two doubles, each double with amplitude −x/4, add up to the leading configuration-interaction coefficient 3x²/16. -/
theorem quadruple_ci_coefficient_from_pairs_of_doubles (x : ℝ) (hx : 0 < x) :
    3 * ((-x) / 4) ^ 2 = 3 * x ^ 2 / 16 := by
  ring

end LeadingPerturbativeEnergyAndAmplitudesOf
